import Mathlib

/-!
# Square-root spacing of parallel wires and the risk of shorts

Four parallel wires lie across a routing channel with fixed outer wires and fixed wire widths. The three gaps between them have facing lengths a, b and f, over which neighbouring wires run side by side, and their widths add up to the free space g. Conducting disc defects can short neighbouring wires. Their density falls as the inverse cube of the diameter, and no gap is narrower than the smallest disc. The mean number of shorts in a gap is then proportional to its facing length divided by its width, here called its risk. For the first gap this is a/x, with x its width.

Q = √a + √b + √f. Square-root spacing makes each width proportional to the square root of the facing length: the first gap has width g·√a/Q, and the three risks sum to Q²/g. With equal widths they sum to 3(a + b + f)/g.
-/

open Real

namespace SquareRootSpacingOfParallelWires

/-- At the width given by square-root spacing, the risk a/x of the first gap decreases with its width x at the rate Q²/g². -/
theorem gap_risk_decrease_rate_at_square_root_spacing (a b f g Q : ℝ) (ha : 0 < a) (hb : 0 < b) (hf : 0 < f) (hg : 0 < g)
    (eQ : Q = √a + √b + √f) :
    -deriv (fun x ↦ a / x) (g * √a / Q) = Q ^ 2 / g ^ 2 := by
  subst eQ
  have hder : HasDerivAt (fun x ↦ a / x) _ (g * √a / (√a + √b + √f)) :=
    (hasDerivAt_const _ a).fun_div (hasDerivAt_id' _) (by positivity)
  rw [hder.deriv]
  field_simp
  rw [Real.sq_sqrt (by positivity)]
  ring

/-- With square-root spacing, the risk sum of the three gaps decreases with the free space g at the rate Q²/g², at fixed facing lengths. -/
theorem risk_sum_decrease_rate_with_free_space (a b f g Q : ℝ) (ha : 0 < a) (hb : 0 < b) (hf : 0 < f) (hg : 0 < g)
    (eQ : Q = √a + √b + √f) :
    -deriv (fun g ↦ (√a + √b + √f) ^ 2 / g) g = Q ^ 2 / g ^ 2 := by
  subst eQ
  have hder : HasDerivAt (fun g ↦ (√a + √b + √f) ^ 2 / g) _ g :=
    (hasDerivAt_const _ ((√a + √b + √f) ^ 2)).fun_div (hasDerivAt_id' _) (by positivity)
  rw [hder.deriv]
  ring

/-- The relative reduction of the risk sum from equal spacing to square-root spacing equals the variance of the square roots of the three facing lengths (with divisor 3), divided by the mean facing length. -/
theorem relative_saving_eq_variance_div_mean_length (a b f Q : ℝ) (ha : 0 < a) (hb : 0 < b) (hf : 0 < f) (eQ : Q = √a + √b + √f) :
    1 - Q ^ 2 / (3 * (a + b + f)) = ((a + b + f) / 3 - (Q / 3) ^ 2) / ((a + b + f) / 3) := by
  subst eQ
  field_simp

end SquareRootSpacingOfParallelWires
